import Mathlib

/-!
# Power gain and finger width of a multi-finger transistor

A transistor of fixed total gate width is split into identical parallel fingers of width w, their number treated as continuous. Gate resistance lies in series with the whole gate–source capacitance. Feedback, source resistance and wiring impedance between fingers are neglected, and transconductance and output conductance per width do not depend on w.

For the whole device, g is the transconductance, d the output conductance, Cg the gate–source capacitance and Rg the gate resistance; y is the load conductance. One finger has gate resistance a·w + b and gate–source capacitance k·w + C0, so k is the capacitance per width and C0 the end capacitance. At fixed total width, the maximum frequency of oscillation f_max is proportional to 1/√F, with F(w) = (k·w + C0)²·(a·w + b)/w.
-/

open Real

namespace PowerGainAndFingerWidthOf

/-- The load-dependent factor y/(d + y)² of the output power has zero derivative with respect to the load conductance y when y equals the output conductance d. -/
theorem load_power_stationary_at_matched_conductance (d : ℝ) (hd : 0 < d) :
    deriv (fun y ↦ y / (d + y) ^ 2) d = 0 := by
  have hder : HasDerivAt (fun y ↦ y / (d + y) ^ 2) _ d :=
    (hasDerivAt_id' _).fun_div (((hasDerivAt_id' _).const_add d).fun_pow 2) (by positivity)
  rw [hder.deriv]
  ring

/-- At the frequency g/(4π·Cg·√(Rg·d)), the power gain g²/(4·d·Rg·ω²·Cg²) equals 1, where ω is 2π times the frequency. -/
theorem matched_power_gain_eq_one_at_f_max (g d Cg Rg : ℝ) (hg : 0 < g) (hd : 0 < d) (hCg : 0 < Cg) (hRg : 0 < Rg) :
    g ^ 2 / (4 * d * Rg * (2 * π * g / (4 * π * Cg * √(Rg * d))) ^ 2 * Cg ^ 2) = 1 := by
  field_simp
  rw [Real.sq_sqrt (by positivity)]
  ring

/-- The derivative of F with respect to the finger width w is (k·w + C0)·(2·a·k·w² + b·k·w − b·C0)/w². -/
theorem deriv_finger_width_objective (a b k C0 w : ℝ) (ha : 0 < a) (hb : 0 < b) (hk : 0 < k) (hC0 : 0 < C0) (hw : 0 < w) :
    deriv (fun w ↦ (k * w + C0) ^ 2 * (a * w + b) / w) w = (k * w + C0) * (2 * a * k * w ^ 2 + b * k * w - b * C0) / w ^ 2 := by
  have hder : HasDerivAt (fun w ↦ (k * w + C0) ^ 2 * (a * w + b) / w) _ w :=
    (((((hasDerivAt_id' _).const_mul k).add_const C0).fun_pow 2).fun_mul (((hasDerivAt_id' _).const_mul a).add_const b)).fun_div (hasDerivAt_id' _) (by positivity)
  rw [hder.deriv]
  ring

/-- At the finger width C0/k, where the two parts of a finger's capacitance are equal, the quadratic factor 2·a·k·w² + b·k·w − b·C0 of the derivative of F equals 2·a·C0²/k. -/
theorem optimum_quadratic_at_capacitance_ratio (a b k C0 : ℝ) (ha : 0 < a) (hb : 0 < b) (hk : 0 < k) (hC0 : 0 < C0) :
    2 * a * k * (C0 / k) ^ 2 + b * k * (C0 / k) - b * C0 = 2 * a * C0 ^ 2 / k := by
  field_simp
  ring

/-- Wrongly combining the gate resistance of one finger with the output conductance of the full width gives the condition a·k·w² − a·C0·w − 2·b·C0 = 0 for the best finger width. At w = C0/k the left side of this condition equals −2·b·C0. -/
theorem single_finger_resistance_quadratic_at_capacitance_ratio (a b k C0 : ℝ) (ha : 0 < a) (hb : 0 < b) (hk : 0 < k) (hC0 : 0 < C0) :
    a * k * (C0 / k) ^ 2 - a * C0 * (C0 / k) - 2 * b * C0 = (-2) * b * C0 := by
  field_simp
  ring

end PowerGainAndFingerWidthOf
